import Mathlib

/-!
# Split transport and surface reaction in a gas cell: two derivatives

A well-mixed gas cell exchanges reactant with a feed of concentration c0 at rate a and loses it to a first-order surface reaction at rate k, all three being positive constants. Its concentration c obeys dc/dτ = a(c0 − c) − kc, where τ is time. A split computational step solves transport alone, dc/dτ = a(c0 − c), exactly, and then reaction alone.

In the first theorem, t is the time elapsed in the transport part and y is the concentration at its start. In the second, x is the dimensionless argument of S(x) = sinh(x)/x. This function enters the bias of the splitting: for steps of length t, the converged concentration after reaction, divided by the true steady concentration, is e^(−kt/2) S(at/2)/S((a + k)t/2).
-/

open Real

namespace SplitTransportAndSurfaceReactionIn

/-- For positive a, t, c0 and y, the concentration c(t) = c0 + (y − c0)e^(−at) satisfies the transport equation dc/dt = a(c0 − c). -/
theorem exponential_relaxation_solves_transport_equation (a t c0 y : ℝ) (ha : 0 < a) (ht : 0 < t) (hc0 : 0 < c0) (hy : 0 < y) :
    deriv (fun t ↦ c0 + (y - c0) * exp ((-a) * t)) t = a * (c0 - (c0 + (y - c0) * exp ((-a) * t))) := by
  have hder : HasDerivAt (fun t ↦ c0 + (y - c0) * exp ((-a) * t)) _ t :=
    (((hasDerivAt_id' _).const_mul (-a)).exp.const_mul (y - c0)).const_add c0
  rw [hder.deriv]
  ring

/-- For x > 0, the derivative of S(x) = sinh(x)/x with respect to x is (x cosh x − sinh x)/x². -/
theorem derivative_of_sinh_x_over_x (x : ℝ) (hx : 0 < x) :
    deriv (fun x ↦ sinh x / x) x = (x * cosh x - sinh x) / x ^ 2 := by
  have hder : HasDerivAt (fun x ↦ sinh x / x) _ x :=
    (hasDerivAt_id' _).sinh.fun_div (hasDerivAt_id' _) (by positivity)
  rw [hder.deriv]
  ring

end SplitTransportAndSurfaceReactionIn
